import Mathlib

/-!
# Adatom density under uniform and half-shaded vapour flux

Metal vapour falls on a surface of equal adsorption sites without islands, steps or traps. The adatoms act independently, diffuse over the surface and desorb at a constant rate per adatom. f0 is the number of atoms that land and settle per area and time, tau0 the mean residence time of an adatom, and Dd its diffusion coefficient in the plane, defined by ⟨r²⟩ = 4·Dd·time.

Under uniform flux, nt is the number of adatoms per area at time t after deposition starts on a bare surface.

In the half-shaded case, a mask blocks the flux for x < 0, where x is the position perpendicular to the mask edge at x = 0. The steady adatom density is f0·tau0·(1 − exp(−x/L)/2) on the open side and f0·tau0·exp(x/L)/2 in the shade, with the diffusion length L = √(Dd·tau0).
-/

open Real

namespace AdatomDensityUnderUniformAndHalf

/-- Under uniform flux, the adatom density f0·tau0·(1 − exp(−t/tau0)) changes in time at the rate f0 − nt/tau0, the landing flux minus the desorption flux. -/
theorem adatom_density_satisfies_balance_equation (t tau0 f0 nt : ℝ) (ht : 0 < t) (htau0 : 0 < tau0) (hf0 : 0 < f0)
    (ent : nt = f0 * tau0 * (1 - exp ((-t) / tau0))) :
    deriv (fun t ↦ f0 * tau0 * (1 - exp ((-t) / tau0))) t = f0 - nt / tau0 := by
  subst ent
  have hder : HasDerivAt (fun t ↦ f0 * tau0 * (1 - exp ((-t) / tau0))) _ t :=
    (((hasDerivAt_id' _).fun_neg.div_const tau0).exp.const_sub 1).const_mul (f0 * tau0)
  rw [hder.deriv]
  field_simp
  ring

/-- At the mask edge, the density profiles of the open side and the shade have the same value. -/
theorem open_and_shaded_densities_agree_at_edge (tau0 f0 Dd : ℝ) (htau0 : 0 < tau0) (hf0 : 0 < f0) (hDd : 0 < Dd) :
    f0 * tau0 * (1 - exp ((-0) / √(Dd * tau0)) / 2) = f0 * tau0 * exp (0 / √(Dd * tau0)) / 2 := by
  simp
  ring

/-- At the mask edge, the density profiles of the open side and the shade have the same derivative with respect to x. -/
theorem open_and_shaded_density_slopes_agree_at_edge (tau0 f0 Dd : ℝ) (htau0 : 0 < tau0) (hf0 : 0 < f0) (hDd : 0 < Dd) :
    deriv (fun x ↦ f0 * tau0 * (1 - exp ((-x) / √(Dd * tau0)) / 2)) 0 = deriv (fun x ↦ f0 * tau0 * exp (x / √(Dd * tau0)) / 2) 0 := by
  have hder1 : HasDerivAt (fun x ↦ f0 * tau0 * (1 - exp ((-x) / √(Dd * tau0)) / 2)) _ 0 :=
    ((((hasDerivAt_id' _).fun_neg.div_const (√(Dd * tau0))).exp.div_const 2).const_sub 1).const_mul (f0 * tau0)
  have hder2 : HasDerivAt (fun x ↦ f0 * tau0 * exp (x / √(Dd * tau0)) / 2) _ 0 :=
    (((hasDerivAt_id' _).div_const (√(Dd * tau0))).exp.const_mul (f0 * tau0)).div_const 2
  rw [hder1.deriv, hder2.deriv]
  ring

end AdatomDensityUnderUniformAndHalf
